import Mathlib

/-!
# Surface stress of a weakly quenched plate: corrections for a decaying heat flux

A free, linearly elastic plate of thickness 2H, conductivity k and heat capacity per volume C is cooled on both faces with constant transfer coefficient h. Here b = hH/k is the Biot number, t is time in units of CH²/k, and log is the natural logarithm. Temperatures are excesses over the coolant, divided by the initial excess.

The surface stress is proportional to S, the mean temperature minus the surface temperature. S is b times the convolution of the surface temperature with a kernel whose zeroth and first moments are 1/3 and 1/45. With constant heat flux, S tends to b/3. For 1 ≪ t ≪ 1/b the surface temperature is approximately 1 − b(t + 1/3). For small b, the peak stress falls short of the constant-flux value by approximately the fraction δ₁ = b(4/15 + (1 + log(6/b))/π²). These results are taken as given.
-/

open Real

namespace SurfaceStressOfAWeaklyQuenched

/-- The expression b(1/3 − (b/3)(t + 1/3) + b/45), which approximates S using the surface temperature 1 − b(t + 1/3) and the two kernel moments, equals the constant-flux value b/3 times the factor 1 − bt − 4b/15. -/
theorem first_iterated_surface_stress_factorization (t b : ℝ) (ht : 0 < t) (hb : 0 < b) :
    b * (1 / 3 - b / 3 * (t + 1 / 3) + b / 45) = b / 3 * (1 - b * t - 4 * b / 15) := by
  ring

/-- For b > 0, the derivative of the first peak-stress correction δ₁ = b(4/15 + (1 + log(6/b))/π²) with respect to the Biot number b is 4/15 + log(6/b)/π². -/
theorem deriv_peak_stress_correction_wrt_biot_number (b : ℝ) (hb : 0 < b) :
    deriv (fun b ↦ b * (4 / 15 + (1 + log (6 / b)) / π ^ 2)) b = 4 / 15 + log (6 / b) / π ^ 2 := by
  have hder : HasDerivAt (fun b ↦ b * (4 / 15 + (1 + log (6 / b)) / π ^ 2)) _ b :=
    (hasDerivAt_id' _).fun_mul ((((((hasDerivAt_const _ 6).fun_div (hasDerivAt_id' _) (by positivity)).log (by positivity)).const_add 1).div_const (π ^ 2)).const_add (4 / 15))
  rw [hder.deriv]
  field_simp
  ring

end SurfaceStressOfAWeaklyQuenched
